import Mathlib

/-!
# Magnetoresistance of a tunnel junction with a pinhole shunt and a series resistance

A magnetic tunnel junction has terminal resistances R_P and R_AP for parallel and antiparallel magnetizations. Its tunnel magnetoresistance is TMR = (R_AP − R_P)/R_P. Without defects, its antiparallel conductance is Ga and its parallel conductance is Ga + d, so d is their difference. A nonmagnetic pinhole adds a shunt conductance g, and a contact adds a resistance r in series with this combination. All elements are ohmic, g and r are the same in both states, and the pinhole changes neither the tunnel conductances nor the magnetic alignment. Thus R_P = r + 1/(Ga + d + g) and R_AP = r + 1/(Ga + g).

Where r is added to them, Rp and Ra are the defect-free parallel and antiparallel resistances; in derivatives, Rp is the terminal resistance R_P. Further, dR = R_AP − R_P, z = R_P·d, and log is the natural logarithm.
-/

open Real

namespace MagnetoresistanceOfATunnelJunctionWith

/-- With a shunt g and no series resistance, the TMR, written as R_AP − R_P times the parallel-state conductance Ga + d + g, equals d/(Ga + g). -/
theorem tmr_with_shunt (Ga d g : ℝ) (hGa : 0 < Ga) (hd : 0 < d) (hg : 0 < g) :
    (1 / (Ga + g) - 1 / (Ga + d + g)) * (Ga + d + g) = d / (Ga + g) := by
  field_simp
  ring

/-- With a shunt and no series resistance, TMR = R_P·d/(1 − R_P·d), where R_P = 1/(Ga + d + g) and the denominator is taken to be nonzero. -/
theorem shunt_tmr_in_terms_of_parallel_resistance (Ga d g : ℝ) (hGa : 0 < Ga) (hd : 0 < d) (hg : 0 < g) (hne : 1 - d / (Ga + d + g) ≠ 0) :
    (1 / (Ga + g) - 1 / (Ga + d + g)) * (Ga + d + g) = d / (Ga + d + g) / (1 - d / (Ga + d + g)) := by
  grind

/-- The defect-free parallel resistance 1/(Ga + d) times the conductance difference d equals one minus the ratio of the defect-free antiparallel and parallel conductances. -/
theorem intrinsic_parallel_resistance_times_conductance_difference (Ga d : ℝ) (hGa : 0 < Ga) (hd : 0 < d) :
    d / (Ga + d) = 1 - Ga / (Ga + d) := by
  field_simp
  ring

/-- When a series resistance r is added to the defect-free resistances Rp and Ra, the TMR equals their difference Ra − Rp divided by the terminal parallel resistance Rp + r. -/
theorem tmr_with_series_resistance (r Rp Ra : ℝ) (hr : 0 < r) (hRp : 0 < Rp) (hRa : 0 < Ra) :
    (Ra + r) / (Rp + r) - 1 = (Ra - Rp) / (Rp + r) := by
  field_simp
  ring

/-- At fixed resistance difference dR, the derivative of TMR = dR/Rp with respect to the terminal parallel resistance Rp is −dR/Rp². -/
theorem series_locus_slope (Rp dR : ℝ) (hRp : 0 < Rp) (hdR : 0 < dR) :
    deriv (fun Rp ↦ dR / Rp) Rp = (-dR) / Rp ^ 2 := by
  have hder : HasDerivAt (fun Rp ↦ dR / Rp) _ Rp :=
    (hasDerivAt_const _ dR).fun_div (hasDerivAt_id' _) (by positivity)
  rw [hder.deriv]
  ring

/-- For the shunt curve TMR = z/(1 − z), with z = R_P·d positive and different from 1, the slope on logarithmic axes, z times the derivative of log TMR with respect to z, is 1/(1 − z). -/
theorem shunt_locus_log_slope (z : ℝ) (hz : 0 < z) (hne : 1 - z ≠ 0) :
    z * deriv (fun z ↦ log (z / (1 - z))) z = 1 / (1 - z) := by
  have hder : HasDerivAt (fun z ↦ log (z / (1 - z))) _ z :=
    ((hasDerivAt_id' _).fun_div ((hasDerivAt_id' _).const_sub 1) hne).log (by positivity)
  rw [hder.deriv]
  field_simp
  ring

/-- With no series resistance, the derivative of log TMR with respect to g divided by that of log R_P, taken to be nonzero, equals 1 + d/(Ga + g). That is, the shunt curve has slope 1 + TMR on logarithmic axes. -/
theorem shunt_log_slope_eq_one_add_tmr (Ga d g : ℝ) (hGa : 0 < Ga) (hd : 0 < d) (hg : 0 < g)
    (hne : deriv (fun g ↦ log (1 / (Ga + d + g))) g ≠ 0) :
    deriv (fun g ↦ log (d / (Ga + g))) g / deriv (fun g ↦ log (1 / (Ga + d + g))) g = 1 + d / (Ga + g) := by
  have hder1 : HasDerivAt (fun g ↦ log (d / (Ga + g))) _ g :=
    ((hasDerivAt_const _ d).fun_div ((hasDerivAt_id' _).const_add Ga) (by positivity)).log (by positivity)
  have hder2 : HasDerivAt (fun g ↦ log (1 / (Ga + d + g))) _ g :=
    ((hasDerivAt_const _ 1).fun_div ((hasDerivAt_id' _).const_add (Ga + d)) (by positivity)).log (by positivity)
  rw [hder1.deriv, hder2.deriv]
  field_simp
  ring

/-- At fixed resistance difference dR, the curve TMR = dR/Rp against the terminal parallel resistance Rp has slope −1 on logarithmic axes. -/
theorem series_locus_log_slope_eq_neg_one (Rp dR : ℝ) (hRp : 0 < Rp) (hdR : 0 < dR) :
    Rp * deriv (fun Rp ↦ log (dR / Rp)) Rp = -1 := by
  have hder : HasDerivAt (fun Rp ↦ log (dR / Rp)) _ Rp :=
    ((hasDerivAt_const _ dR).fun_div (hasDerivAt_id' _) (by positivity)).log (by positivity)
  rw [hder.deriv]
  field_simp
  ring

/-- With both a shunt and a series resistance, R_AP − R_P equals d/((Ga + d + g)(Ga + g)), which does not contain r. -/
theorem resistance_difference_independent_of_series_resistance (Ga d g r : ℝ) (hGa : 0 < Ga) (hd : 0 < d) (hg : 0 < g) (hr : 0 < r) :
    r + 1 / (Ga + g) - (r + 1 / (Ga + d + g)) = d / ((Ga + d + g) * (Ga + g)) := by
  field_simp
  ring

/-- With both a shunt g and a series resistance r, the TMR, R_AP/R_P − 1, equals d/((Ga + g)(1 + r(Ga + d + g))). -/
theorem tmr_with_shunt_and_series_resistance (Ga d g r : ℝ) (hGa : 0 < Ga) (hd : 0 < d) (hg : 0 < g) (hr : 0 < r) :
    (r + 1 / (Ga + g)) / (r + 1 / (Ga + d + g)) - 1 = d / ((Ga + g) * (1 + r * (Ga + d + g))) := by
  field_simp
  ring

end MagnetoresistanceOfATunnelJunctionWith
